import Mathlib

/-!
# Pipeline depth and mean time per operation with branch hazards

A clocked single-issue processor executes a long sequence of operations in a pipeline of n stages. The logic for one operation has total delay d and is divided equally among the stages. Each clock period also contains the register overhead tr, which is the sum of the clock-to-output delay, the setup time and the largest early arrival of the capturing clock edge. The clock period is thus tr + d/n. Only mispredicted branches cost extra cycles, and their mean loss per operation is proportional to the depth. The hazard coefficient hz is the mean number of lost cycles per operation and per stage, so an operation takes 1 + hz·n cycles on average. The mean time per operation is T = (tr + d/n)(1 + hz·n). The depth n is treated as a positive real number, and d, tr and hz are positive and do not depend on n.
-/

open Real

namespace PipelineDepthAndMeanTimePer

/-- The derivative of the mean time per operation with respect to the pipeline depth n is hz·tr − d/n². -/
theorem deriv_mean_time_per_operation_wrt_depth (d tr hz n : ℝ) (hd : 0 < d) (htr : 0 < tr) (hhz : 0 < hz) (hn : 0 < n) :
    deriv (fun n ↦ (tr + d / n) * (1 + hz * n)) n = hz * tr - d / n ^ 2 := by
  have hder : HasDerivAt (fun n ↦ (tr + d / n) * (1 + hz * n)) _ n :=
    (((hasDerivAt_const _ d).fun_div (hasDerivAt_id' _) (by positivity)).const_add tr).fun_mul (((hasDerivAt_id' _).const_mul hz).const_add 1)
  rw [hder.deriv]
  field_simp
  ring

/-- Increasing the pipeline depth from n to n + 1 changes the mean time per operation by hz·tr − d/(n(n + 1)). -/
theorem mean_time_change_for_one_added_stage (d tr hz n T : ℝ) (hd : 0 < d) (htr : 0 < tr) (hhz : 0 < hz) (hn : 0 < n)
    (eT : T = (tr + d / n) * (1 + hz * n)) :
    (tr + d / (n + 1)) * (1 + hz * (n + 1)) - T = hz * tr - d / (n * (n + 1)) := by
  subst eT
  field_simp
  ring

end PipelineDepthAndMeanTimePer
